import Mathlib

/-!
# Dislocation stability in a silicon–germanium film during condensation

A coherent silicon–germanium film lies between two oxides. Oxidation removes silicon only, so the germanium fraction times the film thickness, qs, is conserved. An isolated threading dislocation glides without friction and trails a long pair of opposite interface lines. Film and oxides count as one isotropic elastic medium. The lines attract each other with a force per length K divided by their separation. The misfit force on the thread is proportional to qs, and the resisting force of the pair is K · log(cs · hs / bs).

Here hs is the film thickness, bs the length of the Burgers vector, and cs a dimensionless parameter for the core energy and the glide-plane tilt. In `energy_release_deriv_thickness`, ts is the misfit force divided by K. In `threshold_thickness_sensitivity`, ts is the misfit force divided by K · qs.
-/

open Real

namespace DislocationStabilityInASiliconGermanium

/-- The energy released per unit advance of the thread, divided by K, has the derivative −1/hs with respect to the film thickness hs when the misfit force is held fixed. -/
theorem energy_release_deriv_thickness (hs bs cs ts : ℝ) (hhs : 0 < hs) (hbs : 0 < bs) (hcs : 0 < cs) (hts : 0 < ts) :
    deriv (fun hs ↦ ts - log (cs * hs / bs)) hs = (-1) / hs := by
  have hder : HasDerivAt (fun hs ↦ ts - log (cs * hs / bs)) _ hs :=
    ((((hasDerivAt_id' _).const_mul cs).div_const bs).log (by positivity)).const_sub ts
  rw [hder.deriv]
  field_simp

/-- For the threshold thickness (bs/cs) · exp(ts · qs), the derivative of its logarithm with respect to qs, multiplied by qs, equals ts · qs, the misfit force divided by K. -/
theorem threshold_thickness_sensitivity (bs cs ts qs : ℝ) (hbs : 0 < bs) (hcs : 0 < cs) (hts : 0 < ts) (hqs : 0 < qs) :
    qs * deriv (fun qs ↦ log (bs / cs * exp (ts * qs))) qs = ts * qs := by
  have hder : HasDerivAt (fun qs ↦ log (bs / cs * exp (ts * qs))) _ qs :=
    (((hasDerivAt_id' _).const_mul ts).exp.const_mul (bs / cs)).log (by positivity)
  rw [hder.deriv]
  field_simp

end DislocationStabilityInASiliconGermanium
